import Mathlib

/-!
# Separating step crossing from attachment in the meandering of Si(001) steps

A vicinal Si(001) surface grows by step flow, with flux f, isotropic adatom diffusion coefficient D and terrace width L. Steps are equivalent, with orientation-independent coefficients; coverage is quasi-static; desorption, nucleation, step-edge diffusion and adatom sweeping are neglected. kp and km are the attachment coefficients from the lower and upper terrace, P is the direct-crossing coefficient, and asym = (kp−km)/(kp+km). In-phase meanders of small wavenumber q grow at rate bq², where fLD/b = α+βD/L. alF and beF are the model's α and β.

In the derivatives, ta = α and tb = β are variables. At one chosen terrace width, tf is the product fL, tx = D/L, tY = ta+tb·tx, and tm is the sum of the excess coverages over equilibrium at the terrace's two edges. Conservation of matter gives the total attachment coefficient kp+km as tK = 2·tf/(tm−2·tf/(tb·tY)).
-/

open Real

namespace SeparatingStepCrossingFromAttachmentIn

/-- For unequal attachment coefficients, with intercept α = 2(P + kp·km/(kp + km))/asym and slope β = 2/asym, the crossing coefficient is P = α/β − (kp + km)(1 − 4/β²)/4. -/
theorem crossing_coefficient_from_intercept_slope_and_total_attachment (P kp km asym alF beF : ℝ) (hP : 0 < P) (hkp : 0 < kp) (hkm : 0 < km) (hne : asym ≠ 0)
    (hne1 : beF ≠ 0) (hne2 : beF ^ 2 ≠ 0) (easym : asym = (kp - km) / (kp + km))
    (ealF : alF = 2 * (P + kp * km / (kp + km)) / asym) (ebeF : beF = 2 / asym) :
    alF / beF - (kp + km) * (1 - 4 / beF ^ 2) / 4 = P := by
  subst ebeF ealF easym
  grind

/-- The partial derivative of the inferred total attachment coefficient tK with respect to the intercept ta is −tK²/(tb·tY²). -/
theorem total_attachment_deriv_wrt_intercept (ta tb tm tf tx tY tK : ℝ) (hta : 0 < ta) (htb : 0 < tb) (htm : 0 < tm) (htf : 0 < tf)
    (htx : 0 < tx) (hne : tm - 2 * tf / (tb * tY) ≠ 0)
    (hne1 : tm - 2 * tf / (tb * (ta + tb * tx)) ≠ 0) (etY : tY = ta + tb * tx)
    (etK : tK = 2 * tf / (tm - 2 * tf / (tb * tY))) :
    deriv (fun ta ↦ 2 * tf / (tm - 2 * tf / (tb * (ta + tb * tx)))) ta = (-tK ^ 2) / (tb * tY ^ 2) := by
  subst etK etY
  have hder : HasDerivAt (fun ta ↦ 2 * tf / (tm - 2 * tf / (tb * (ta + tb * tx)))) _ ta :=
    (hasDerivAt_const _ (2 * tf)).fun_div (((hasDerivAt_const _ (2 * tf)).fun_div (((hasDerivAt_id' _).add_const (tb * tx)).const_mul tb) (by positivity)).const_sub tm) hne1
  rw [hder.deriv]
  field_simp
  ring

/-- The partial derivative of the inferred total attachment coefficient tK with respect to the slope tb, including the dependence of tY on tb, is −tK²·(1/(tb²·tY) + tx/(tb·tY²)). -/
theorem total_attachment_deriv_wrt_slope (ta tb tm tf tx tY tK : ℝ) (hta : 0 < ta) (htb : 0 < tb) (htm : 0 < tm) (htf : 0 < tf)
    (htx : 0 < tx) (hne : tm - 2 * tf / (tb * tY) ≠ 0)
    (hne1 : tm - 2 * tf / (tb * (ta + tb * tx)) ≠ 0) (etY : tY = ta + tb * tx)
    (etK : tK = 2 * tf / (tm - 2 * tf / (tb * tY))) :
    deriv (fun tb ↦ 2 * tf / (tm - 2 * tf / (tb * (ta + tb * tx)))) tb = (-tK ^ 2) * (1 / (tb ^ 2 * tY) + tx / (tb * tY ^ 2)) := by
  subst etK etY
  have hder : HasDerivAt (fun tb ↦ 2 * tf / (tm - 2 * tf / (tb * (ta + tb * tx)))) _ tb :=
    (hasDerivAt_const _ (2 * tf)).fun_div (((hasDerivAt_const _ (2 * tf)).fun_div ((hasDerivAt_id' _).fun_mul (((hasDerivAt_id' _).mul_const tx).const_add ta)) (by positivity)).const_sub tm) hne1
  rw [hder.deriv]
  field_simp
  ring

/-- The partial derivative of the inferred total attachment coefficient tK with respect to the sum tm of the two edge excess coverages is −tK²/(2·tf). -/
theorem total_attachment_deriv_wrt_edge_sum (ta tb tm tf tx tY tK : ℝ) (hta : 0 < ta) (htb : 0 < tb) (htm : 0 < tm) (htf : 0 < tf)
    (htx : 0 < tx) (hne : tm - 2 * tf / (tb * tY) ≠ 0)
    (hne1 : tm - 2 * tf / (tb * (ta + tb * tx)) ≠ 0) (etY : tY = ta + tb * tx)
    (etK : tK = 2 * tf / (tm - 2 * tf / (tb * tY))) :
    deriv (fun tm ↦ 2 * tf / (tm - 2 * tf / (tb * (ta + tb * tx)))) tm = (-tK ^ 2) / (2 * tf) := by
  subst etK etY
  have hder : HasDerivAt (fun tm ↦ 2 * tf / (tm - 2 * tf / (tb * (ta + tb * tx)))) _ tm :=
    (hasDerivAt_const _ (2 * tf)).fun_div ((hasDerivAt_id' _).sub_const (2 * tf / (tb * (ta + tb * tx)))) hne1
  rw [hder.deriv]
  field_simp
  ring

end SeparatingStepCrossingFromAttachmentIn
